import Mathlib

/-!
# Merging two weighted walkers in a simulation of adatom hopping

In a weighted ensemble simulation, for example of an adatom crossing a step edge on Ag(111), walkers carry statistical weights. Two walkers with weights w1 and w2 are merged: one of them survives, stays in its own state and takes the total weight w1 + w2. f1 and f2 are the mean values of a later observable for a walker that is now in the state of the first or the second walker. The weighted sum before the merge is w1·f1 + w2·f2. Its mean after the merge depends on how the survivor is chosen, and two rules are considered: a fair coin, and a choice with probabilities w1/(w1 + w2) and w2/(w1 + w2). All four quantities are taken as positive real numbers.
-/

open Real

namespace MergingTwoWeightedWalkersInA

/-- If the survivor is chosen by a fair coin, the mean weighted sum after the merge minus the weighted sum before it equals (w2 − w1)(f1 − f2)/2. -/
theorem fair_coin_merge_shift_of_weighted_sum (w1 w2 f1 f2 : ℝ) (hw1 : 0 < w1) (hw2 : 0 < w2) (hf1 : 0 < f1) (hf2 : 0 < f2) :
    (w1 + w2) * (f1 + f2) / 2 - (w1 * f1 + w2 * f2) = (w2 - w1) * (f1 - f2) / 2 := by
  ring

/-- If each walker survives with probability equal to its share of the total weight, the mean weighted sum after the merge equals the weighted sum before it. -/
theorem weight_proportional_merge_preserves_weighted_sum (w1 w2 f1 f2 : ℝ) (hw1 : 0 < w1) (hw2 : 0 < w2) (hf1 : 0 < f1) (hf2 : 0 < f2) :
    w1 / (w1 + w2) * (w1 + w2) * f1 + w2 / (w1 + w2) * (w1 + w2) * f2 = w1 * f1 + w2 * f2 := by
  field_simp

end MergingTwoWeightedWalkersInA
